import Mathlib

/-!
# Velocity correlation of a sodium ion with exponential friction memory

One Cartesian velocity component v of a sodium ion in water follows a generalised Langevin equation without external force. The friction kernel is K(t) = (q/p)·exp(−t/p), where p is the memory time and q is the friction rate, the integral of K over all times t ≥ 0. The random force has zero mean and is independent of the initial velocity. The normalised velocity correlation is c(t) = ⟨v(t)v(0)⟩/⟨v(0)²⟩, with t the time, and its Laplace transform is 1/(s + q/(1 + s·p)), with s the transform variable. For 4qp > 1 the correlation oscillates with the angular frequency w = √(4qp − 1)/(2p), and c(t) = exp(−t/(2p))·(cos(wt) + sin(wt)/(2wp)).
-/

open Real

namespace VelocityCorrelationOfASodiumIon

/-- The time derivative of the oscillating normalised velocity correlation c(t) is −((w² + 1/(4p²))/w)·exp(−t/(2p))·sin(wt). -/
theorem deriv_normalised_velocity_correlation (t p w : ℝ) (ht : 0 < t) (hp : 0 < p) (hw : 0 < w) :
    deriv (fun t ↦ exp ((-t) / (2 * p)) * (cos (w * t) + sin (w * t) / (2 * w * p))) t = (-(w ^ 2 + 1 / (4 * p ^ 2))) / w * exp ((-t) / (2 * p)) * sin (w * t) := by
  have hder : HasDerivAt (fun t ↦ exp ((-t) / (2 * p)) * (cos (w * t) + sin (w * t) / (2 * w * p))) _ t :=
    ((hasDerivAt_id' _).fun_neg.div_const (2 * p)).exp.fun_mul (((hasDerivAt_id' _).const_mul w).cos.fun_add (((hasDerivAt_id' _).const_mul w).sin.div_const (2 * w * p)))
  rw [hder.deriv]
  field_simp
  ring

/-- The negative derivative with respect to s of the Laplace transform of the normalised velocity correlation, taken at s = 0, is (1 − qp)/q². -/
theorem neg_deriv_laplace_velocity_correlation_at_zero (q p : ℝ) (hq : 0 < q) (hp : 0 < p) (hne : 0 + q / (1 + 0 * p) ≠ 0)
    (hne1 : 1 + 0 * p ≠ 0) :
    -deriv (fun s ↦ 1 / (s + q / (1 + s * p))) 0 = (1 - q * p) / q ^ 2 := by
  have hder : HasDerivAt (fun s ↦ 1 / (s + q / (1 + s * p))) _ 0 :=
    (hasDerivAt_const _ 1).fun_div ((hasDerivAt_id' _).fun_add ((hasDerivAt_const _ q).fun_div (((hasDerivAt_id' _).mul_const p).const_add 1) (by positivity))) (by positivity)
  rw [hder.deriv]
  ring

end VelocityCorrelationOfASodiumIon
